import Mathlib

/-!
# Maximum-entropy spectrum: the entropy derivative and a singular-space Jacobian

The maximum-entropy spectrum maximises αS − χ²/2 over weights Aⱼ, with entropy S = Σ[Aⱼ − mⱼ − Aⱼ ln(Aⱼ/mⱼ)], default model m, misfit χ² = (KA − G)ᵀC⁻¹(KA − G), kernel K, data G and covariance C. With the singular value decomposition K = PsVᵀ and Aⱼ = mⱼ exp[(Vu)ⱼ], stationarity becomes f(u) = αu + sPᵀC⁻¹(KA − G) = 0.

In the first theorem, aa is one weight Aⱼ and m0 its default value mⱼ.

The second theorem takes an illustrative case with one data point and two energies: K = (3, 4), so P = 1, s = 5 and V = (3/5, 4/5)ᵀ. There aa is the regularisation parameter α, m0 the default value of both weights, uu the singular-space coordinate u, zz the variance C, and dd the data value G. All variables are assumed positive.
-/

open Real

namespace MaximumEntropySpectrumTheEntropyDerivative

/-- The derivative of the entropy term Aⱼ − mⱼ − Aⱼ ln(Aⱼ/mⱼ) with respect to the weight Aⱼ is −ln(Aⱼ/mⱼ). -/
theorem entropy_term_derivative (aa m0 : ℝ) (haa : 0 < aa) (hm0 : 0 < m0) :
    deriv (fun aa ↦ aa - m0 - aa * log (aa / m0)) aa = -log (aa / m0) := by
  have hder : HasDerivAt (fun aa ↦ aa - m0 - aa * log (aa / m0)) _ aa :=
    ((hasDerivAt_id' _).sub_const m0).fun_sub ((hasDerivAt_id' _).fun_mul (((hasDerivAt_id' _).div_const m0).log (by positivity)))
  rw [hder.deriv]
  field_simp
  ring

/-- For the kernel K = (3, 4) and u > 0, the derivative of f(u) = αu + 5(3A₁ + 4A₂ − G)/C with respect to u is α + 25[(3/5)²A₁ + (4/5)²A₂]/C, where A₁ = m0·exp(3u/5) and A₂ = m0·exp(4u/5). -/
theorem singular_space_jacobian_two_energy_example (aa m0 uu zz dd : ℝ) (haa : 0 < aa) (hm0 : 0 < m0) (huu : 0 < uu) (hzz : 0 < zz)
    (hdd : 0 < dd) :
    deriv (fun uu ↦ aa * uu + 5 * (3 * m0 * exp (3 * uu / 5) + 4 * m0 * exp (4 * uu / 5) - dd) / zz) uu = aa + 25 * ((3 / 5) ^ 2 * m0 * exp (3 * uu / 5) + (4 / 5) ^ 2 * m0 * exp (4 * uu / 5)) / zz := by
  have hder : HasDerivAt (fun uu ↦ aa * uu + 5 * (3 * m0 * exp (3 * uu / 5) + 4 * m0 * exp (4 * uu / 5) - dd) / zz) _ uu :=
    ((hasDerivAt_id' _).const_mul aa).fun_add ((((((((hasDerivAt_id' _).const_mul 3).div_const 5).exp.const_mul (3 * m0)).fun_add ((((hasDerivAt_id' _).const_mul 4).div_const 5).exp.const_mul (4 * m0))).sub_const dd).const_mul 5).div_const zz)
  rw [hder.deriv]
  ring

end MaximumEntropySpectrumTheEntropyDerivative
